import Mathlib

/-!
# Thermal feedback in a transistor with activated current

A transistor channel with a single temperature heats itself at fixed gate and drain voltages. Its current is I∞·exp(−E/(kT)), with I∞ and E independent of temperature, and k is the Boltzmann constant. The whole electrical power V·I, with drain voltage V, becomes heat in the channel. Heat leaves at the rate (T − Ta)/R, with constant thermal resistance R.

In the theorems, T is the absolute channel temperature, Ta is the absolute ambient temperature, and th = E/k is the activation energy expressed as a temperature. The loop gain th·(T − Ta)/T² is the ratio of the increase in heat production to the increase in heat removal for a small temperature rise from a steady state at T. The load R·V·I∞ that sustains a steady state at T is (T − Ta)·exp(th/T).
-/

open Real

namespace ThermalFeedbackInATransistorWith

/-- The derivative of the loop gain th·(T − Ta)/T² with respect to the channel temperature T is th·(2·Ta − T)/T³. -/
theorem deriv_thermal_loop_gain (T Ta th : ℝ) (hT : 0 < T) (hTa : 0 < Ta) (hth : 0 < th) :
    deriv (fun T ↦ th * (T - Ta) / T ^ 2) T = th * (2 * Ta - T) / T ^ 3 := by
  have hder : HasDerivAt (fun T ↦ th * (T - Ta) / T ^ 2) _ T :=
    (((hasDerivAt_id' _).sub_const Ta).const_mul th).fun_div ((hasDerivAt_id' _).fun_pow 2) (by positivity)
  rw [hder.deriv]
  field_simp
  ring

/-- The derivative of the steady-state load (T − Ta)·exp(th/T) with respect to the channel temperature T is exp(th/T) times one minus the loop gain. -/
theorem deriv_steady_state_load (T Ta th : ℝ) (hT : 0 < T) (hTa : 0 < Ta) (hth : 0 < th) :
    deriv (fun T ↦ (T - Ta) * exp (th / T)) T = exp (th / T) * (1 - th * (T - Ta) / T ^ 2) := by
  have hder : HasDerivAt (fun T ↦ (T - Ta) * exp (th / T)) _ T :=
    ((hasDerivAt_id' _).sub_const Ta).fun_mul ((hasDerivAt_const _ th).fun_div (hasDerivAt_id' _) (by positivity)).exp
  rw [hder.deriv]
  ring

end ThermalFeedbackInATransistorWith
